import Mathlib

/-!
# Joule self-heating in Black's law

A metal line's median lifetime follows Black's law, t_f = A j^(−n) exp(E/kT), with constant A, n and activation energy E; k is Boltzmann's constant. Its current density j heats it steadily and uniformly from the ambient temperature T₀ to T = T₀ + ΔT. With resistivity ρ₀(1 + aΔT), cross-section S and constant thermal resistance R_th (temperature rise per power per unit length), the heat balance is ΔT = bj²(1 + aΔT), where b = R_th S ρ₀. At fixed ambient, the apparent exponent −d(ln t_f)/d(ln j) is n + 2(E/k)ΔT(1 + aΔT)/T². The theorems are algebra and calculus steps around this result.

In them u is j, aa is a, bb is b, Tz is T₀, dd is ΔT and EE is E/k, all positive.
-/

open Real

namespace JouleSelfHeatingInBlackS

/-- For abj² ≠ 1, the expression ΔT = bj²/(1 − abj²) satisfies the heat balance ΔT = bj²(1 + aΔT). -/
theorem temperature_rise_satisfies_heat_balance (u bb aa : ℝ) (hu : 0 < u) (hbb : 0 < bb) (haa : 0 < aa) (hne : 1 - aa * bb * u ^ 2 ≠ 0) :
    bb * u ^ 2 / (1 - aa * bb * u ^ 2) = bb * u ^ 2 * (1 + aa * bb * u ^ 2 / (1 - aa * bb * u ^ 2)) := by
  grind

/-- The argument of Black's exponential taken at the ambient temperature T₀ exceeds that at the line temperature T = T₀ + ΔT by (E/k)(1/T₀ − 1/T) = (E/kT)(ΔT/T₀). -/
theorem activation_term_ambient_minus_line_temperature (EE Tz dd : ℝ) (hEE : 0 < EE) (hTz : 0 < Tz) (hdd : 0 < dd) :
    EE * (1 / Tz - 1 / (Tz + dd)) = EE / (Tz + dd) * (dd / Tz) := by
  field_simp
  ring

/-- For abj² ≠ 1 and ΔT = bj²/(1 − abj²), the factor 1/(1 − abj²) equals the resistivity ratio 1 + aΔT. -/
theorem feedback_factor_eq_resistivity_ratio (u bb aa : ℝ) (hu : 0 < u) (hbb : 0 < bb) (haa : 0 < aa) (hne : 1 - aa * bb * u ^ 2 ≠ 0) :
    1 / (1 - aa * bb * u ^ 2) = 1 + aa * bb * u ^ 2 / (1 - aa * bb * u ^ 2) := by
  field_simp
  ring

/-- At fixed T₀ and a, the factor ΔT(1 + aΔT)/(T₀ + ΔT)² in the heating term of the apparent exponent has the derivative [T₀ + (2aT₀ − 1)ΔT]/(T₀ + ΔT)³ with respect to ΔT. -/
theorem deriv_heating_factor_wrt_temperature_rise (aa Tz dd : ℝ) (haa : 0 < aa) (hTz : 0 < Tz) (hdd : 0 < dd) :
    deriv (fun dd ↦ dd * (1 + aa * dd) / (Tz + dd) ^ 2) dd = (Tz + (2 * aa * Tz - 1) * dd) / (Tz + dd) ^ 3 := by
  have hder : HasDerivAt (fun dd ↦ dd * (1 + aa * dd) / (Tz + dd) ^ 2) _ dd :=
    ((hasDerivAt_id' _).fun_mul (((hasDerivAt_id' _).const_mul aa).const_add 1)).fun_div (((hasDerivAt_id' _).const_add Tz).fun_pow 2) (by positivity)
  rw [hder.deriv]
  field_simp
  ring

end JouleSelfHeatingInBlackS
